import Mathlib

/-!
# Complete scaling and the coexistence diameter of a lattice gas with variable volume

Complete scaling gives a fluid's density as ρ/ρc = (1+mm−la·qq)/(1+jb·mm+ja·qq); mm, qq are the scaling pressure's derivatives by ordering and thermal field. Reduced pressure enters these fields with coefficients −jb, −ja; reduced chemical potential enters the thermal field with −la.

In a square-lattice gas (Ising spins sa…sd, neighbour attraction ep), volume/v = Σcells(1+Ls·σ)−Zs·Σbonds(σσ′−1/√2). mag, bond, occ sum spins, neighbour spin products, occupied neighbour pairs. Pv, Pnew denote pressure×v; chem, munew chemical potential; Tnew kBT; Pcs, mucs, Tcs their coexistence values. Ks is the Ising coupling, fs the log partition function per site, Ds=1−Ls+√2·Zs, Gs=Ds·Ks−Zs·fs. The assumed equation of state is (1+√2·Zs)·Pnew−(ep+munew)/2=Tnew·fs. tt, pp, uu are reduced temperature, pressure and chemical-potential deviations from criticality. In this model mm is spontaneous magnetisation, qq the bond sum per site minus √2; rplus, rminus, rmean are liquid, vapour and mean densities over ρc. Parameters are taken positive.
-/

open Real

namespace CompleteScalingAndTheCoexistenceDiameter

/-- At mm = qq = 0, the derivative of the complete-scaling density ρ/ρc with respect to mm is 1 − jb. -/
theorem density_slope_in_order_parameter (ja jb la : ℝ) (hja : 0 < ja) (hjb : 0 < jb) (hla : 0 < la)
    (hne : 1 + jb * 0 + ja * 0 ≠ 0) :
    deriv (fun mm ↦ (1 + mm - la * 0) / (1 + jb * mm + ja * 0)) 0 = 1 - jb := by
  have hder : HasDerivAt (fun mm ↦ (1 + mm - la * 0) / (1 + jb * mm + ja * 0)) _ 0 :=
    (((hasDerivAt_id' _).const_add 1).sub_const (la * 0)).fun_div ((((hasDerivAt_id' _).const_mul jb).const_add 1).add_const (ja * 0)) (by positivity)
  rw [hder.deriv]
  ring

/-- At mm = qq = 0, the derivative of the complete-scaling density ρ/ρc with respect to qq is −(la + ja). -/
theorem density_slope_in_thermal_density (ja jb la : ℝ) (hja : 0 < ja) (hjb : 0 < jb) (hla : 0 < la)
    (hne : 1 + jb * 0 + ja * 0 ≠ 0) :
    deriv (fun qq ↦ (1 + 0 - la * qq) / (1 + jb * 0 + ja * qq)) 0 = -(la + ja) := by
  have hder : HasDerivAt (fun qq ↦ (1 + 0 - la * qq) / (1 + jb * 0 + ja * qq)) _ 0 :=
    (((hasDerivAt_id' _).const_mul la).const_sub (1 + 0)).fun_div (((hasDerivAt_id' _).const_mul ja).const_add (1 + jb * 0)) (by positivity)
  rw [hder.deriv]
  ring

/-- On a periodic 2×2 lattice with energy E, volume V and particle number N, at positive pressure p and chemical potential μ, −(E + pV − μN) equals a spin-independent term plus (ep + chem/2 − Ls·Pv)·mag plus (ep/4 + Zs·Pv)·bond. -/
theorem four_cell_exponent_has_ising_form (Ls Zs ep Pv chem sa sb sc sd bond mag occ : ℝ) (hLs : 0 < Ls) (hZs : 0 < Zs)
    (hep : 0 < ep) (hPv : 0 < Pv) (hchem : 0 < chem)
    (ebond : bond = 2 * (sa * sb + sb * sc + sc * sd + sd * sa))
    (emag : mag = sa + sb + sc + sd)
    (eocc : occ = 2 * ((1 + sa) * (1 + sb) + (1 + sb) * (1 + sc) + (1 + sc) * (1 + sd) + (1 + sd) * (1 + sa)) / 4) :
    -((-ep) * occ + Pv * (4 + Ls * mag - Zs * (bond - 8 / √2)) - chem * (4 + mag) / 2) = 4 * ((ep + chem) / 2 - Pv * (1 + √2 * Zs)) + mag * (ep + chem / 2 - Ls * Pv) + bond * (ep / 4 + Zs * Pv) := by
  subst eocc emag ebond
  grind

/-- With the parametric coexistence pressure and temperature inserted, the Ising coupling (ep/4 + Zs·Pcs)/Tcs equals the parameter Ks. -/
theorem coexistence_formulas_reproduce_coupling (Ls Zs ep Ks fs Ds Gs Pcs Tcs : ℝ) (hLs : 0 < Ls) (hZs : 0 < Zs) (hep : 0 < ep)
    (hKs : 0 < Ks) (hfs : 0 < fs) (hne : 4 * Gs ≠ 0) (hne1 : Tcs ≠ 0)
    (eDs : Ds = 1 - Ls + √2 * Zs) (eGs : Gs = Ds * Ks - Zs * fs)
    (ePcs : Pcs = ep * (fs - 2 * Ks) / (4 * Gs)) (eTcs : Tcs = ep * (Ds - 2 * Zs) / (4 * Gs)) :
    (ep / 4 + Zs * Pcs) / Tcs = Ks := by
  subst eTcs ePcs eGs eDs
  grind

/-- The parametric coexistence pressure and temperature, together with the chemical potential mucs = 2·Ls·Pcs − 2·ep, satisfy the equation of state. -/
theorem coexistence_formulas_satisfy_equation_of_state (Ls Zs ep Ks fs Ds Gs Pcs Tcs mucs : ℝ) (hLs : 0 < Ls) (hZs : 0 < Zs) (hep : 0 < ep)
    (hKs : 0 < Ks) (hfs : 0 < fs) (hne : 4 * Gs ≠ 0) (eDs : Ds = 1 - Ls + √2 * Zs)
    (eGs : Gs = Ds * Ks - Zs * fs) (ePcs : Pcs = ep * (fs - 2 * Ks) / (4 * Gs))
    (eTcs : Tcs = ep * (Ds - 2 * Zs) / (4 * Gs)) (emucs : mucs = 2 * Ls * Pcs - 2 * ep) :
    (1 + √2 * Zs) * Pcs - (ep + mucs) / 2 = Tcs * fs := by
  subst emucs eTcs ePcs eGs eDs
  grind

/-- Let Ks, fs, Pcs, Tcs, mucs stand for the critical point, and let K be the coupling and f the value given by the equation of state at a state displaced by positive tt, pp, uu. Then 2(1 + tt)·[f − fs − √2(K − Ks)] = pp − k₀·tt − uu, with k₀ = 2(fs − √2·Ks). -/
theorem scaling_pressure_in_reduced_variables (tt pp uu Ls Zs ep Ks fs Ds Gs Pcs Tcs Pnew Tnew mucs munew : ℝ) (htt : 0 < tt)
    (hpp : 0 < pp) (huu : 0 < uu) (hLs : 0 < Ls) (hZs : 0 < Zs) (hep : 0 < ep) (hKs : 0 < Ks)
    (hfs : 0 < fs) (hne : 4 * Gs ≠ 0) (hne1 : Tnew ≠ 0) (eDs : Ds = 1 - Ls + √2 * Zs)
    (eGs : Gs = Ds * Ks - Zs * fs) (ePcs : Pcs = ep * (fs - 2 * Ks) / (4 * Gs))
    (eTcs : Tcs = ep * (Ds - 2 * Zs) / (4 * Gs)) (ePnew : Pnew = Pcs + Tcs * pp / 2)
    (eTnew : Tnew = Tcs * (1 + tt)) (emucs : mucs = 2 * Ls * Pcs - 2 * ep)
    (emunew : munew = mucs + Tcs * uu) :
    2 * (1 + tt) * (((1 + √2 * Zs) * Pnew - (ep + munew) / 2) / Tnew - fs - √2 * ((ep / 4 + Zs * Pnew) / Tnew - Ks)) = pp - 2 * (fs - √2 * Ks) * tt - uu := by
  subst emunew emucs eTnew ePnew eTcs ePcs eGs eDs
  grind

/-- The mean of the reduced liquid and vapour densities (1 ± mm)/(c ± Ls·mm), where c = 1 − Zs·qq, is (c − Ls·mm²)/(c² − Ls²·mm²). -/
theorem coexistence_diameter_closed_form (mm qq Ls Zs rminus rplus rmean : ℝ) (hmm : 0 < mm) (hqq : 0 < qq) (hLs : 0 < Ls)
    (hZs : 0 < Zs) (hne : 1 - Ls * mm - Zs * qq ≠ 0) (hne1 : 1 + Ls * mm - Zs * qq ≠ 0)
    (hne2 : (1 - Zs * qq) ^ 2 - Ls ^ 2 * mm ^ 2 ≠ 0)
    (erminus : rminus = (1 - mm) / (1 - Ls * mm - Zs * qq))
    (erplus : rplus = (1 + mm) / (1 + Ls * mm - Zs * qq))
    (ermean : rmean = (rplus + rminus) / 2) :
    rmean = (1 - Zs * qq - Ls * mm ^ 2) / ((1 - Zs * qq) ^ 2 - Ls ^ 2 * mm ^ 2) := by
  subst ermean erplus erminus
  grind

/-- Half the difference of the reduced liquid and vapour densities is (c − Ls)·mm/(c² − Ls²·mm²), where c = 1 − Zs·qq. -/
theorem coexistence_half_width_closed_form (mm qq Ls Zs rminus rplus : ℝ) (hmm : 0 < mm) (hqq : 0 < qq) (hLs : 0 < Ls)
    (hZs : 0 < Zs) (hne : 1 - Ls * mm - Zs * qq ≠ 0) (hne1 : 1 + Ls * mm - Zs * qq ≠ 0)
    (hne2 : (1 - Zs * qq) ^ 2 - Ls ^ 2 * mm ^ 2 ≠ 0)
    (erminus : rminus = (1 - mm) / (1 - Ls * mm - Zs * qq))
    (erplus : rplus = (1 + mm) / (1 + Ls * mm - Zs * qq)) :
    (rplus - rminus) / 2 = (1 - Zs * qq - Ls) * mm / ((1 - Zs * qq) ^ 2 - Ls ^ 2 * mm ^ 2) := by
  subst erplus erminus
  grind

/-- With qq set to zero, the mean of the reduced liquid and vapour densities is 1 − Ls(1 − Ls)·mm²/(1 − Ls²·mm²). -/
theorem diameter_at_zero_bond_deviation (mm Ls Zs : ℝ) (hmm : 0 < mm) (hLs : 0 < Ls) (hZs : 0 < Zs)
    (hne : 1 + Ls * mm - Zs * 0 ≠ 0) (hne1 : 1 - Ls * mm - Zs * 0 ≠ 0)
    (hne2 : 1 - Ls ^ 2 * mm ^ 2 ≠ 0) :
    ((1 + mm) / (1 + Ls * mm - Zs * 0) + (1 - mm) / (1 - Ls * mm - Zs * 0)) / 2 = 1 - Ls * (1 - Ls) * mm ^ 2 / (1 - Ls ^ 2 * mm ^ 2) := by
  grind

/-- At mm = qq = 0, the derivative of the mean of the reduced liquid and vapour densities with respect to qq is Zs. -/
theorem diameter_slope_in_bond_deviation (Ls Zs : ℝ) (hLs : 0 < Ls) (hZs : 0 < Zs) (hne : 1 + Ls * 0 - Zs * 0 ≠ 0)
    (hne1 : 1 - Ls * 0 - Zs * 0 ≠ 0) :
    deriv (fun qq ↦ ((1 + 0) / (1 + Ls * 0 - Zs * qq) + (1 - 0) / (1 - Ls * 0 - Zs * qq)) / 2) 0 = Zs := by
  have hder : HasDerivAt (fun qq ↦ ((1 + 0) / (1 + Ls * 0 - Zs * qq) + (1 - 0) / (1 - Ls * 0 - Zs * qq)) / 2) _ 0 :=
    (((hasDerivAt_const _ (1 + 0)).fun_div (((hasDerivAt_id' _).const_mul Zs).const_sub (1 + Ls * 0)) (by positivity)).fun_add ((hasDerivAt_const _ (1 - 0)).fun_div (((hasDerivAt_id' _).const_mul Zs).const_sub (1 - Ls * 0)) (by positivity))).div_const 2
  rw [hder.deriv]
  ring

end CompleteScalingAndTheCoexistenceDiameter
